import Mathlib

/-!
# Recess and selectivity in the diffusion-limited sideways etch of SiGe between silicon layers

A SiGe layer of thickness h between silicon layers is etched sideways. Oxidant diffuses quasi-steadily along the slit; both etches are first order. The basic model neglects widening and wall consumption.

L is the recess (Rt at time t), x the distance from the mouth, y the distance behind the front, v the initial front speed. kx, ksx are the surface consumption constants of SiGe and silicon, bx the silicon-to-SiGe ratio of oxidant demand per volume, Sx = bx·kx/ksx the intrinsic selectivity. Effective selectivity is recess over silicon loss per face at the mouth. Dx is the slit's diffusion coefficient, lx = Dx/kx.

With widening, fx is the loss per face, ax the oxidant radius, wx = h−2ax, and Dx instead excludes the size factor 1−2ax/gap. The storage parameter z is (1−2ax/h) times reservoir concentration over oxidant demand per SiGe volume.
-/

open Real

namespace RecessAndSelectivityInTheDiffusion

/-- The linear oxidant profile (lx + L − x)/(lx + L), measured relative to the reservoir concentration, equals 1 at the mouth x = 0. -/
theorem concentration_profile_is_one_at_mouth (L lx : ℝ) (hL : 0 < L) (hlx : 0 < lx) :
    (lx + L - 0) / (lx + L) = 1 := by
  field_simp
  ring

/-- At the front x = L, −lx times the slope of the linear profile equals its value. With lx = Dx/kx, this says that the diffusive flux arriving there equals the flux consumed. -/
theorem concentration_profile_satisfies_front_flux_condition (L lx : ℝ) (hL : 0 < L) (hlx : 0 < lx) :
    (-lx) * deriv (fun x ↦ (lx + L - x) / (lx + L)) L = (lx + L - L) / (lx + L) := by
  have hder : HasDerivAt (fun x ↦ (lx + L - x) / (lx + L)) _ L :=
    ((hasDerivAt_id' _).const_sub (lx + L)).div_const (lx + L)
  rw [hder.deriv]
  ring

/-- At the front, the linear profile gives the fraction 1/(1 + L/lx) of the reservoir concentration. -/
theorem relative_concentration_at_front (L lx : ℝ) (hL : 0 < L) (hlx : 0 < lx) :
    (lx + L - L) / (lx + L) = 1 / (1 + L / lx) := by
  field_simp
  ring

/-- For t > 0, the recess Rt = lx·(√(1 + 2vt/lx) − 1) grows at the speed v/(1 + Rt/lx). -/
theorem recess_law_satisfies_front_speed_equation (lx v t Rt : ℝ) (hlx : 0 < lx) (hv : 0 < v) (ht : 0 < t) (hne : 1 + Rt / lx ≠ 0)
    (eRt : Rt = lx * (√(1 + 2 * v * t / lx) - 1)) :
    deriv (fun t ↦ lx * (√(1 + 2 * v * t / lx) - 1)) t = v / (1 + Rt / lx) := by
  subst eRt
  have hder : HasDerivAt (fun t ↦ lx * (√(1 + 2 * v * t / lx) - 1)) _ t :=
    ((((((hasDerivAt_id' _).const_mul (2 * v)).div_const lx).const_add 1).sqrt (by positivity)).sub_const 1).const_mul lx
  rw [hder.deriv]
  grind

/-- The inverse effective selectivity of the basic model, (1 + kx·L/(2Dx)) divided by the intrinsic selectivity bx·kx/ksx, is the sum of the inverse intrinsic selectivity and a transport term ksx·L/(2·bx·Dx) that does not contain kx. -/
theorem inverse_effective_selectivity_splits_into_intrinsic_and_transport_terms (L kx ksx Dx bx : ℝ) (hL : 0 < L) (hkx : 0 < kx) (hksx : 0 < ksx) (hDx : 0 < Dx)
    (hbx : 0 < bx) :
    (1 + kx * L / (2 * Dx)) / (bx * kx / ksx) = ksx / (bx * kx) + ksx * L / (2 * bx * Dx) := by
  field_simp

/-- The parabolic profile of silicon loss, (y + kx·y²/(2Dx))/Sx, has slope 1/Sx at the front y = 0. -/
theorem parabolic_wall_slope_at_front_is_inverse_selectivity (Sx kx Dx : ℝ) (hSx : 0 < Sx) (hkx : 0 < kx) (hDx : 0 < Dx) :
    Sx * deriv (fun y ↦ (y + kx * y ^ 2 / (2 * Dx)) / Sx) 0 = 1 := by
  have hder : HasDerivAt (fun y ↦ (y + kx * y ^ 2 / (2 * Dx)) / Sx) _ 0 :=
    ((hasDerivAt_id' _).fun_add ((((hasDerivAt_id' _).fun_pow 2).const_mul kx).div_const (2 * Dx))).div_const Sx
  rw [hder.deriv]
  field_simp
  ring

/-- The expression 1 + (2·Sx·kx/Dx)·(fx + ax·ln(1 + 2fx/wx)), which stands for the squared ratio of local to front concentration in a widening slit with wall consumption and bx = 1, has derivative 2·Sx·kx/D(H) with respect to fx. Here D(H) = Dx·(1 − 2ax/H) is the hindered diffusion coefficient at the local gap H = wx + 2ax + 2fx. -/
theorem derivative_of_squared_concentration_ratio_in_widening_slit (Sx kx Dx ax wx fx : ℝ) (hSx : 0 < Sx) (hkx : 0 < kx) (hDx : 0 < Dx) (hax : 0 < ax)
    (hwx : 0 < wx) (hfx : 0 < fx) (hne : Dx * (1 - 2 * ax / (wx + 2 * ax + 2 * fx)) ≠ 0) :
    deriv (fun fx ↦ 1 + 2 * Sx * kx / Dx * (fx + ax * log (1 + 2 * fx / wx))) fx = 2 * Sx * kx / (Dx * (1 - 2 * ax / (wx + 2 * ax + 2 * fx))) := by
  have hder : HasDerivAt (fun fx ↦ 1 + 2 * Sx * kx / Dx * (fx + ax * log (1 + 2 * fx / wx))) _ fx :=
    (((hasDerivAt_id' _).fun_add ((((((hasDerivAt_id' _).const_mul 2).div_const wx).const_add 1).log (by positivity)).const_mul ax)).const_mul (2 * Sx * kx / Dx)).const_add 1
  rw [hder.deriv]
  grind

/-- The factor 1 + (1 + z)·L/(2lx), which appears in the upper bound on the silicon loss when the slit stores oxidant, exceeds the quasi-steady factor 1 + L/(2lx) by the fraction z·L/(2lx + L). -/
theorem relative_excess_of_silicon_loss_bound_with_storage (L lx z : ℝ) (hL : 0 < L) (hlx : 0 < lx) (hz : 0 < z) :
    (1 + (1 + z) * L / (2 * lx)) / (1 + L / (2 * lx)) - 1 = z * L / (2 * lx + L) := by
  field_simp
  ring

end RecessAndSelectivityInTheDiffusion
